import Mathlib

/-!
# Peak field and half-value point of the band bending in a Schottky contact

A metal fills the half-space x < 0 and a uniformly doped n-type semiconductor the half-space x > 0. In the depletion approximation, the fully ionised donors are the only charge in the semiconductor between x = 0 and the depletion edge, and the field is zero beyond that edge.

The elementary charge is q > 0, the donor density is n, and the full static permittivity of the semiconductor is ep. The total band bending psi, a voltage, is the band bending at the interface relative to the neutral bulk. The depletion width is wd = √(2·ep·psi/(q·n)). At distance x from the metal, within the depleted layer, the band bending is psi·(1 − x/wd)².
-/

open Real

namespace PeakFieldAndHalfValuePoint

/-- With the depletion width given by the square-root formula, the peak field magnitude q·n·wd/ep equals twice the total band bending divided by the width. -/
theorem peak_field_eq_two_mul_band_bending_div_width (q n ep psi wd : ℝ) (hq : 0 < q) (hn : 0 < n) (hep : 0 < ep) (hpsi : 0 < psi)
    (ewd : wd = √(2 * ep * psi / (q * n))) :
    q * n * wd / ep = 2 * psi / wd := by
  subst ewd
  grind

/-- At x/wd = 1 − 1/√2, the quadratic band-bending profile has half its interface value psi. -/
theorem band_bending_profile_half_value (psi : ℝ) (hpsi : 0 < psi) :
    psi * (1 - (1 - 1 / √2)) ^ 2 = psi / 2 := by
  simp
  ring

end PeakFieldAndHalfValuePoint
